import Mathlib

/-!
# Pairing by polar optical phonons: coupling constants, threshold and frequency dependence of Tc

Electrons in a degenerately doped polar crystal (parabolic band, static Thomas–Fermi screening) pair through one dispersionless optical mode. A step-model interaction gives Tc ∝ ω·exp(−1/gf), ω being the mean screened phonon frequency, proportional to ω_LO.

Symbols: s = 1/(πk_F·a_B), with effective Bohr radius a_B = ε∞ħ²/(me²); p = ε∞/ε₀; x = q²/(4k_F²) for wavevector transfer q; v = ν/ω_LO for imaginary frequency iν; sv = s·ε∞/ε(iν). The interaction times the density of states per spin is sv/(2(x+sv)); wf is its attractive weight, yf the squared screened phonon frequency over ω_LO². Fermi-surface averages give the instantaneous repulsion m1 = muf = (s/2)ln(1+1/s) and static repulsion m0 (replace s by p·s). The attraction is lm = m1 − m0; L = ln(E_F/ħω); msf = m1/(1+m1·L) is the Coulomb pseudopotential; gf = lm − msf is the net coupling; u is the logarithm of a factor multiplying ω_LO.
-/

open Real

namespace PairingByPolarOpticalPhononsCoupling

/-- The dimensionless screened interaction at imaginary frequency equals the instantaneous repulsion s/(2(x+s)) minus the delayed attraction wf·yf/(yf+v²), with wf = s(1−p)x/(2(x+s)(x+ps)) and yf = (x+ps)/(x+s). -/
theorem interaction_eq_instantaneous_repulsion_sub_delayed_attraction (s p x v sv wf yf : ℝ) (hs : 0 < s) (hp : 0 < p) (hx : 0 < x) (hv : 0 < v)
    (esv : sv = s * (p + v ^ 2) / (1 + v ^ 2))
    (ewf : wf = s * (1 - p) * x / (2 * (x + s) * (x + p * s)))
    (eyf : yf = (x + p * s) / (x + s)) :
    sv / (2 * (x + sv)) = s / (2 * (x + s)) - wf * yf / (yf + v ^ 2) := by
  subst eyf ewf esv
  field_simp
  ring

/-- For nonzero attraction m1 − m0, the two expressions for the pairing threshold of L, 1/(m1−m0) − 1/m1 and m0/(m1(m1−m0)), are equal. -/
theorem pairing_threshold_two_forms_agree (m1 m0 : ℝ) (hm1 : 0 < m1) (hm0 : 0 < m0) (hne : m1 - m0 ≠ 0) (hne1 : m1 * (m1 - m0) ≠ 0) :
    1 / (m1 - m0) - 1 / m1 = m0 / (m1 * (m1 - m0)) := by
  field_simp
  ring

/-- At the threshold L = m0/(m1(m1−m0)), the Coulomb pseudopotential m1/(1+m1·L) equals the phonon attraction m1 − m0. -/
theorem pseudopotential_eq_attraction_at_threshold (m1 m0 : ℝ) (hm1 : 0 < m1) (hm0 : 0 < m0) (hne : 1 + m1 * (m0 / (m1 * (m1 - m0))) ≠ 0)
    (hne1 : m1 * (m1 - m0) ≠ 0) :
    m1 / (1 + m1 * (m0 / (m1 * (m1 - m0)))) = m1 - m0 := by
  grind

/-- At fixed instantaneous repulsion m1, the derivative of the pairing threshold m0/(m1(m1−m0)) with respect to the static repulsion m0 is 1/m1² at m0 = 0. -/
theorem threshold_slope_at_zero_static_repulsion (m1 : ℝ) (hm1 : 0 < m1) (hne : m1 * (m1 - 0) ≠ 0) :
    deriv (fun m0 ↦ m0 / (m1 * (m1 - m0))) 0 = 1 / m1 ^ 2 := by
  have hder : HasDerivAt (fun m0 ↦ m0 / (m1 * (m1 - m0))) _ 0 :=
    (hasDerivAt_id' _).fun_div (((hasDerivAt_id' _).const_sub m1).const_mul m1) (by positivity)
  rw [hder.deriv]
  grind

/-- At fixed s, the derivative of the phonon attraction with respect to the dielectric ratio p is −(muf − s/(2(1+s))) at the nonpolar point p = 1. -/
theorem attraction_slope_in_dielectric_ratio_at_nonpolar_point (s muf : ℝ) (hs : 0 < s) (emuf : muf = s / 2 * log (1 + 1 / s)) :
    deriv (fun p ↦ s / 2 * log (1 + 1 / s) - p * s / 2 * log (1 + 1 / (p * s))) 1 = -(muf - s / (2 * (1 + s))) := by
  subst emuf
  have hder : HasDerivAt (fun p ↦ s / 2 * log (1 + 1 / s) - p * s / 2 * log (1 + 1 / (p * s))) _ 1 :=
    ((((hasDerivAt_id' _).mul_const s).div_const 2).fun_mul ((((hasDerivAt_const _ 1).fun_div ((hasDerivAt_id' _).mul_const s) (by positivity)).const_add 1).log (by positivity))).const_sub (s / 2 * log (1 + 1 / s))
  rw [hder.deriv]
  field_simp
  ring

/-- The net coupling m1 − m0 − msf equals the gain from retardation, m1²L/(1+m1·L), minus the static repulsion m0. -/
theorem net_coupling_eq_retardation_gain_sub_static_repulsion (L m1 m0 msf gf : ℝ) (hL : 0 < L) (hm1 : 0 < m1) (hm0 : 0 < m0)
    (emsf : msf = m1 / (1 + m1 * L)) (egf : gf = m1 - m0 - msf) :
    gf = m1 ^ 2 * L / (1 + m1 * L) - m0 := by
  subst egf emsf
  field_simp
  ring

/-- At fixed m1 and m0, the derivative of the net coupling with respect to the retardation logarithm L is m1² at L = 0. -/
theorem net_coupling_slope_at_zero_retardation (m1 m0 : ℝ) (hm1 : 0 < m1) (hm0 : 0 < m0) (hne : 1 + m1 * 0 ≠ 0) :
    deriv (fun L ↦ m1 - m0 - m1 / (1 + m1 * L)) 0 = m1 ^ 2 := by
  have hder : HasDerivAt (fun L ↦ m1 - m0 - m1 / (1 + m1 * L)) _ 0 :=
    ((hasDerivAt_const _ m1).fun_div (((hasDerivAt_id' _).const_mul m1).const_add 1) (by positivity)).const_sub (m1 - m0)
  rw [hder.deriv]
  ring

/-- Scaling ω_LO by exp(u) at fixed E_F, lm and m1 turns L into L − u and the expression for ln Tc into u − 1/(lm − m1/(1+m1(L−u))), up to a constant. For nonzero net coupling, its derivative with respect to u at u = 0 is 1 − (msf/(lm−msf))². -/
theorem log_tc_slope_in_log_phonon_frequency (L m1 lm msf : ℝ) (hL : 0 < L) (hm1 : 0 < m1) (hlm : 0 < lm)
    (hne : lm - m1 / (1 + m1 * (L - 0)) ≠ 0) (hne1 : 1 + m1 * (L - 0) ≠ 0)
    (hne2 : lm - msf ≠ 0) (emsf : msf = m1 / (1 + m1 * L)) :
    deriv (fun u ↦ u - 1 / (lm - m1 / (1 + m1 * (L - u)))) 0 = 1 - (msf / (lm - msf)) ^ 2 := by
  subst emsf
  have hder : HasDerivAt (fun u ↦ u - 1 / (lm - m1 / (1 + m1 * (L - u)))) _ 0 :=
    (hasDerivAt_id' _).fun_sub ((hasDerivAt_const _ 1).fun_div (((hasDerivAt_const _ m1).fun_div ((((hasDerivAt_id' _).const_sub L).const_mul m1).const_add 1) (by positivity)).const_sub lm) (by positivity))
  rw [hder.deriv]
  field_simp
  ring

end PairingByPolarOpticalPhononsCoupling
